import Mathlib

/-!
# Hydrogen, ammonia and gallium dependence of indium content in InGaN

A dilute alloy InₓGa₁₋ₓN forms at equilibrium from metal vapour and NH₃, releasing H₂. The gas is ideal, all gallium enters the solid, and InN in the alloy has activity G·x with constant G. Then x = (P_In/P_Ga)/(1 + h), where h = G·p_H^(3/2)/(K·p_A·P_Ga) is the ratio of indium left in the gas to indium taken up. K is the equilibrium constant of InN formation, p_H and p_A are the H₂ and NH₃ pressures, and P_In and P_Ga are the metal input pressures, all divided by 1 atm.

The symbols by theorem:
- First: p = p_H, w = G/(K·p_A·P_Ga), r = P_In/P_Ga.
- Second: q = p_A, w = G·p_H^(3/2)/(K·P_Ga), r = P_In/P_Ga.
- Third: q = P_Ga, w = G·p_H^(3/2)/(K·p_A), r = P_In.
-/

open Real

namespace HydrogenAmmoniaAndGalliumDependenceOf

/-- With the ammonia pressure and metal inputs fixed, the logarithmic derivative of the indium content x with respect to hydrogen pressure, ∂ln x/∂ln p_H, is −(3/2)·h/(1 + h). -/
theorem log_slope_of_indium_content_in_hydrogen_pressure (p w r : ℝ) (hp : 0 < p) (hw : 0 < w) (hr : 0 < r) :
    p * deriv (fun p ↦ log (r / (1 + w * (√p) ^ 3))) p = (-3) / 2 * w * (√p) ^ 3 / (1 + w * (√p) ^ 3) := by
  have hder : HasDerivAt (fun p ↦ log (r / (1 + w * (√p) ^ 3))) _ p :=
    ((hasDerivAt_const _ r).fun_div (((((hasDerivAt_id' _).sqrt (by positivity)).fun_pow 3).const_mul w).const_add 1) (by positivity)).log (by positivity)
  rw [hder.deriv]
  grind

/-- With the hydrogen pressure and metal inputs fixed, the logarithmic derivative of the indium content x with respect to ammonia pressure, ∂ln x/∂ln p_A, is h/(1 + h). -/
theorem log_slope_of_indium_content_in_ammonia_pressure (w r q : ℝ) (hw : 0 < w) (hr : 0 < r) (hq : 0 < q) :
    q * deriv (fun q ↦ log (r / (1 + w / q))) q = w / q / (1 + w / q) := by
  have hder : HasDerivAt (fun q ↦ log (r / (1 + w / q))) _ q :=
    ((hasDerivAt_const _ r).fun_div (((hasDerivAt_const _ w).fun_div (hasDerivAt_id' _) (by positivity)).const_add 1) (by positivity)).log (by positivity)
  rw [hder.deriv]
  field_simp
  ring

/-- With the indium input and the hydrogen and ammonia pressures fixed, the logarithmic derivative of the indium content x with respect to gallium input, ∂ln x/∂ln P_Ga, is −1/(1 + h). -/
theorem log_slope_of_indium_content_in_gallium_input (w r q : ℝ) (hw : 0 < w) (hr : 0 < r) (hq : 0 < q) :
    q * deriv (fun q ↦ log (r / q / (1 + w / q))) q = (-1) / (1 + w / q) := by
  have hder : HasDerivAt (fun q ↦ log (r / q / (1 + w / q))) _ q :=
    (((hasDerivAt_const _ r).fun_div (hasDerivAt_id' _) (by positivity)).fun_div (((hasDerivAt_const _ w).fun_div (hasDerivAt_id' _) (by positivity)).const_add 1) (by positivity)).log (by positivity)
  rw [hder.deriv]
  field_simp
  ring

end HydrogenAmmoniaAndGalliumDependenceOf
